import Mathlib

/-!
# PF₅ and POF₃ in moist HF: pressure ratio and boundary

The ideal-gas reaction PF₅ + H₂O ⇌ POF₃ + 2 HF is at equilibrium at temperature T. The pressures of H₂O and HF, divided by the standard pressure p°, are w and hf. The one-molecule partition functions of PF₅, POF₃, HF and H₂O in the volume V, with a common energy zero, are qF, qO, qH and qW, and tau is kT/(p°V), with k the Boltzmann constant. The absolute activities of H₂O and HF are w/(tau·qW) and hf/(tau·qH). K1 is the equilibrium constant, so the pressure ratio of POF₃ to PF₅ is K1·w/hf², and fd is the factor by which pressures are divided. On the boundary this ratio is 1. There, tt is T, eh is ΔH°/R and sh is ΔS°/R, with R the gas constant and the standard reaction enthalpy ΔH° and entropy ΔS° taken as constant.
-/

open Real

namespace PfAndPofInMoistHf

/-- With the absolute activities of H₂O and HF expressed through their pressures, the POF₃ to PF₅ ratio (qO/qF)·λ_W/λ_H² equals K·w/hf², where K = qO·qH²·tau/(qF·qW). -/
theorem oxyfluoride_ratio_from_partition_functions (qF qO qH qW tau w hf : ℝ) (hqF : 0 < qF) (hqO : 0 < qO) (hqH : 0 < qH) (hqW : 0 < qW)
    (htau : 0 < tau) (hw : 0 < w) (hhf : 0 < hf) :
    qO / qF * (w / (tau * qW)) / (hf / (tau * qH)) ^ 2 = qO * qH ^ 2 / (qF * qW) * tau * w / hf ^ 2 := by
  field_simp

/-- Dividing the pressures of H₂O and HF both by fd, at the same equilibrium constant, multiplies the pressure ratio of POF₃ to PF₅ by fd. -/
theorem dilution_multiplies_oxyfluoride_ratio (w hf fd K1 : ℝ) (hw : 0 < w) (hhf : 0 < hf) (hfd : 0 < fd) (hK1 : 0 < K1) :
    K1 * (w / fd) / (hf / fd) ^ 2 = fd * K1 * w / hf ^ 2 := by
  field_simp

/-- At fixed HF pressure, the derivative of the logarithm of the boundary water pressure with respect to temperature is −ΔH°/(RT²), for positive ΔH° and ΔS°. -/
theorem deriv_log_boundary_water_pressure (hf eh sh tt : ℝ) (hhf : 0 < hf) (heh : 0 < eh) (hsh : 0 < sh) (htt : 0 < tt) :
    deriv (fun tt ↦ log (hf ^ 2 * exp (eh / tt - sh))) tt = (-eh) / tt ^ 2 := by
  have hder : HasDerivAt (fun tt ↦ log (hf ^ 2 * exp (eh / tt - sh))) _ tt :=
    ((((hasDerivAt_const _ eh).fun_div (hasDerivAt_id' _) (by positivity)).sub_const sh).exp.const_mul (hf ^ 2)).log (by positivity)
  rw [hder.deriv]
  field_simp
  ring

end PfAndPofInMoistHf
